import Mathlib

/-!
# Writing a high level into a capacitor through an n-channel transistor

An n-channel transistor charges a storage capacitor of capacitance cc from a bitline at the constant voltage VDD, with its gate at the constant voltage VPP. The transistor follows the square law with transconductance factor bb. Its threshold voltage VT and cc are constant, and leakage and series resistance are neglected.

The deficit is VDD minus the voltage of the storage node. It is yi at time t = 0, and y is a later value or, for the halving time, the deficit to be halved. The overdrive left at zero deficit is VPP − VDD − VT. It is called a where it is positive, and −w where it is negative. The deficit at time t is Y for positive, Yz for zero and Ym for negative overdrive.
-/

open Real

namespace WritingAHighLevelIntoA

/-- For positive overdrive, the derivative of the write time with respect to the final deficit y is −2·cc/(bb·y·(y + 2a)). -/
theorem deriv_write_time_wrt_final_deficit (y yi a bb cc : ℝ) (hy : 0 < y) (hyi : 0 < yi) (ha : 0 < a) (hbb : 0 < bb) (hcc : 0 < cc) :
    deriv (fun y ↦ cc / (bb * a) * log (yi * (y + 2 * a) / (y * (yi + 2 * a)))) y = (-2) * cc / (bb * y * (y + 2 * a)) := by
  have hder : HasDerivAt (fun y ↦ cc / (bb * a) * log (yi * (y + 2 * a) / (y * (yi + 2 * a)))) _ y :=
    (((((hasDerivAt_id' _).add_const (2 * a)).const_mul yi).fun_div ((hasDerivAt_id' _).mul_const (yi + 2 * a)) (by positivity)).log (by positivity)).const_mul (cc / (bb * a))
  rw [hder.deriv]
  field_simp
  ring

/-- The write time for positive overdrive is zero when the final deficit equals the initial one. -/
theorem write_time_eq_zero_at_initial_deficit (yi a bb cc : ℝ) (hyi : 0 < yi) (ha : 0 < a) (hbb : 0 < bb) (hcc : 0 < cc) :
    cc / (bb * a) * log (yi * (yi + 2 * a) / (yi * (yi + 2 * a))) = 0 := by
  norm_num

/-- For positive overdrive, the closed formula for the deficit as a function of time satisfies the rate equation dY/dt = −bb/(2·cc)·Y·(Y + 2a). -/
theorem deficit_satisfies_rate_equation_of_pos_overdrive (yi a t bb cc Y : ℝ) (hyi : 0 < yi) (ha : 0 < a) (ht : 0 < t) (hbb : 0 < bb)
    (hcc : 0 < cc) (hne : 2 * a + yi * (1 - exp ((-bb) * a * t / cc)) ≠ 0)
    (eY : Y = 2 * a * yi * exp ((-bb) * a * t / cc) / (2 * a + yi * (1 - exp ((-bb) * a * t / cc)))) :
    deriv (fun t ↦ 2 * a * yi * exp ((-bb) * a * t / cc) / (2 * a + yi * (1 - exp ((-bb) * a * t / cc)))) t = (-bb) / (2 * cc) * Y * (Y + 2 * a) := by
  subst eY
  have hder : HasDerivAt (fun t ↦ 2 * a * yi * exp ((-bb) * a * t / cc) / (2 * a + yi * (1 - exp ((-bb) * a * t / cc)))) _ t :=
    ((((hasDerivAt_id' _).const_mul ((-bb) * a)).div_const cc).exp.const_mul (2 * a * yi)).fun_div ((((((hasDerivAt_id' _).const_mul ((-bb) * a)).div_const cc).exp.const_sub 1).const_mul yi).const_add (2 * a)) hne
  rw [hder.deriv]
  grind

/-- For positive overdrive, the write time from the deficit y to y/2 equals cc/(bb·a)·ln((y + 4a)/(y + 2a)). -/
theorem halving_time_of_deficit (y a bb cc : ℝ) (hy : 0 < y) (ha : 0 < a) (hbb : 0 < bb) (hcc : 0 < cc) :
    cc / (bb * a) * log (y * (y / 2 + 2 * a) / (y / 2 * (y + 2 * a))) = cc / (bb * a) * log ((y + 4 * a) / (y + 2 * a)) := by
  field_simp
  ring

/-- For zero overdrive, the deficit yi/(1 + bb·yi·t/(2·cc)) decreases at a rate proportional to its square, with the factor bb/(2·cc). -/
theorem deficit_satisfies_rate_equation_of_zero_overdrive (yi t bb cc Yz : ℝ) (hyi : 0 < yi) (ht : 0 < t) (hbb : 0 < bb) (hcc : 0 < cc)
    (eYz : Yz = yi / (1 + bb * yi * t / (2 * cc))) :
    deriv (fun t ↦ yi / (1 + bb * yi * t / (2 * cc))) t = (-bb) / (2 * cc) * Yz ^ 2 := by
  subst eYz
  have hder : HasDerivAt (fun t ↦ yi / (1 + bb * yi * t / (2 * cc))) _ t :=
    (hasDerivAt_const _ yi).fun_div ((((hasDerivAt_id' _).const_mul (bb * yi)).div_const (2 * cc)).const_add 1) (by positivity)
  rw [hder.deriv]
  field_simp
  ring

/-- For negative overdrive −w, the closed formula for the deficit as a function of time satisfies the rate equation dYm/dt = −bb/(2·cc)·(Ym − w)². -/
theorem deficit_satisfies_rate_equation_of_neg_overdrive (yi t bb cc w Ym : ℝ) (hyi : 0 < yi) (ht : 0 < t) (hbb : 0 < bb) (hcc : 0 < cc)
    (hw : 0 < w) (hne : 1 + bb * (yi - w) * t / (2 * cc) ≠ 0)
    (eYm : Ym = w + (yi - w) / (1 + bb * (yi - w) * t / (2 * cc))) :
    deriv (fun t ↦ w + (yi - w) / (1 + bb * (yi - w) * t / (2 * cc))) t = (-bb) / (2 * cc) * (Ym - w) ^ 2 := by
  subst eYm
  have hder : HasDerivAt (fun t ↦ w + (yi - w) / (1 + bb * (yi - w) * t / (2 * cc))) _ t :=
    ((hasDerivAt_const _ (yi - w)).fun_div ((((hasDerivAt_id' _).const_mul (bb * (yi - w))).div_const (2 * cc)).const_add 1) hne).const_add w
  rw [hder.deriv]
  grind

end WritingAHighLevelIntoA
